import Mathlib

/-!
# Trial heat fluxes for bounding the thermal resistance of a bonded stack

Heat flows steadily and without sources through a bonded stack, with perfect contact and insulated cell sides. Fluxes are divided by the mean vertical flux; ⟨·⟩ is the cross-sectional average.

For the isotherm (lower) bound on the resistance, take a cross-section of two materials with conductivities k = k1, k2 and area fractions f, 1 − f. The vertical flux u is u1 in the first and (1 − f·u1)/(1 − f) in the second, so ⟨u⟩ = 1.

For an upper bound, a trial flux (w_x, w_z) passes from a metal pad through a wiring line of thickness tl into a via. The lateral coordinate x runs from the pad centre (0) to the via centre (LL, the half-pitch); aa and bb are the half-widths of pad and via. The height z is measured from the line's lower surface.
-/

open Real

namespace TrialHeatFluxesForBoundingThe

/-- In a cross-section of two materials with ⟨u⟩ = 1, the squared deviation of the vertical flux from the isotherm flux k/⟨k⟩, weighted with 1/k, satisfies ⟨(u − k/⟨k⟩)²/k⟩ = ⟨u²/k⟩ − 1/⟨k⟩. -/
theorem two_material_deviation_from_isotherm_flux (u1 k1 k2 f : ℝ) (hk1 : 0 < k1) (hk2 : 0 < k2) (hf : 0 < f)
    (hne : f * k1 + (1 - f) * k2 ≠ 0) (hne1 : 1 - f ≠ 0) :
    f * (u1 - k1 / (f * k1 + (1 - f) * k2)) ^ 2 / k1 + (1 - f) * ((1 - f * u1) / (1 - f) - k2 / (f * k1 + (1 - f) * k2)) ^ 2 / k2 = f * u1 ^ 2 / k1 + (1 - f) * ((1 - f * u1) / (1 - f)) ^ 2 / k2 - 1 / (f * k1 + (1 - f) * k2) := by
  field_simp
  ring

/-- In the wiring line above the pad, the trial flux w_x = (LL/tl)·x/aa, w_z = (1 − z/tl)·LL/aa has zero divergence: ∂w_x/∂x + ∂w_z/∂z = 0, stated with 1 added to both sides. -/
theorem trial_flux_above_pad_divergence_free (x z LL aa tl : ℝ) (hLL : 0 < LL) (haa : 0 < aa) (htl : 0 < tl) :
    deriv (fun x ↦ LL / tl * x / aa) x + deriv (fun z ↦ (1 - z / tl) * LL / aa) z + 1 = 1 := by
  have hder1 : HasDerivAt (fun x ↦ LL / tl * x / aa) _ x :=
    ((hasDerivAt_id' _).const_mul (LL / tl)).div_const aa
  have hder2 : HasDerivAt (fun z ↦ (1 - z / tl) * LL / aa) _ z :=
    ((((hasDerivAt_id' _).div_const tl).const_sub 1).mul_const LL).div_const aa
  rw [hder1.deriv, hder2.deriv]
  ring

/-- In the wiring line below the via, the trial flux w_x = (LL/tl)·(LL − x)/bb, w_z = (z/tl)·LL/bb has zero divergence: ∂w_x/∂x + ∂w_z/∂z = 0, stated with 1 added to both sides. -/
theorem trial_flux_below_via_divergence_free (x z LL bb tl : ℝ) (hLL : 0 < LL) (hbb : 0 < bb) (htl : 0 < tl) :
    deriv (fun x ↦ LL / tl * (LL - x) / bb) x + deriv (fun z ↦ z / tl * LL / bb) z + 1 = 1 := by
  have hder1 : HasDerivAt (fun x ↦ LL / tl * (LL - x) / bb) _ x :=
    (((hasDerivAt_id' _).const_sub LL).const_mul (LL / tl)).div_const bb
  have hder2 : HasDerivAt (fun z ↦ z / tl * LL / bb) _ z :=
    (((hasDerivAt_id' _).div_const tl).mul_const LL).div_const bb
  rw [hder1.deriv, hder2.deriv]
  ring

end TrialHeatFluxesForBoundingThe
